import Mathlib

/-!
# Order 1/c² shifts of the 2p levels: a two-function Dirac model and the Pauli Hamiltonian

For a one-electron ion such as Li²⁺ (V = −Z/r, atomic units), the Dirac equation is projected on normalised functions g (large component) and f = σ·p g/Pm (small component), with Pm = √⟨g|p²|g⟩, VL = ⟨g|V|g⟩, VS = ⟨f|V|f⟩. The electronic level, excluding rest energy, is VL + Pm²/(q+√(q²+Pm²/c²)), where q = 1−(VS−VL)/(2c²). Its 1/c² coefficient is Pm²VS/4 − Pm²E₀/4, where E₀ = VL+Pm²/2.

For 2p states, R2 is the radial function of g, r the radius and zt the orbital exponent. S32 (j=3/2, λ=1) and S12 (j=1/2, λ=−2) denote dR2/dr − λ·R2/r, proportional to the radial function of f; λ is the eigenvalue of σ·l. The Pauli shift's 1/c² coefficient is −⟨p⁴⟩/8 + Zλ⟨r⁻³⟩/4, mass-velocity plus spin-orbit; the Darwin term vanishes. The shifts use Z = 2·zt and take as given ⟨p⁴⟩ = 7·zt⁴/3, ⟨r⁻³⟩ = zt³/3, Pm = zt, VL = −Z·zt/2 and, for j=1/2, VS = −3Z·zt/2.
-/

open Real

namespace OrderCShiftsOfTheP

/-- With 1/c² set to 0, the electronic level of the model equals the nonrelativistic energy VL + Pm²/2. -/
theorem model_level_at_zero_inverse_c_squared (Pm VL VS : ℝ) (hPm : 0 < Pm)
    (hne : 1 - 0 * (VS - VL) / 2 + √((1 - 0 * (VS - VL) / 2) ^ 2 + 0 * Pm ^ 2) ≠ 0) :
    VL + Pm ^ 2 / (1 - 0 * (VS - VL) / 2 + √((1 - 0 * (VS - VL) / 2) ^ 2 + 0 * Pm ^ 2)) = VL + Pm ^ 2 / 2 := by
  norm_num

/-- For the 2p radial function R2 = √(4·zt⁵/3)·r·exp(−zt·r), the j = 3/2 small-component combination dR2/dr − R2/r equals −zt·R2. -/
theorem small_component_radial_2p_three_halves (r zt R2 S32 : ℝ) (hr : 0 < r) (hzt : 0 < zt)
    (eR2 : R2 = √(4 * zt ^ 5 / 3) * r * exp ((-zt) * r))
    (eS32 : S32 = deriv (fun r ↦ √(4 * zt ^ 5 / 3) * r * exp ((-zt) * r)) r - R2 / r) :
    S32 = (-zt) * R2 := by
  subst eS32 eR2
  have hder : HasDerivAt (fun r ↦ √(4 * zt ^ 5 / 3) * r * exp ((-zt) * r)) _ r :=
    ((hasDerivAt_id' _).const_mul (√(4 * zt ^ 5 / 3))).fun_mul ((hasDerivAt_id' _).const_mul (-zt)).exp
  rw [hder.deriv]
  field_simp
  ring

/-- For the same 2p radial function, the j = 1/2 small-component combination dR2/dr + 2·R2/r equals √(4·zt⁵/3)·(3 − zt·r)·exp(−zt·r). -/
theorem small_component_radial_2p_one_half (r zt R2 S12 : ℝ) (hr : 0 < r) (hzt : 0 < zt)
    (eR2 : R2 = √(4 * zt ^ 5 / 3) * r * exp ((-zt) * r))
    (eS12 : S12 = deriv (fun r ↦ √(4 * zt ^ 5 / 3) * r * exp ((-zt) * r)) r + 2 * R2 / r) :
    S12 = √(4 * zt ^ 5 / 3) * (3 - zt * r) * exp ((-zt) * r) := by
  subst eS12 eR2
  have hder : HasDerivAt (fun r ↦ √(4 * zt ^ 5 / 3) * r * exp ((-zt) * r)) _ r :=
    ((hasDerivAt_id' _).const_mul (√(4 * zt ^ 5 / 3))).fun_mul ((hasDerivAt_id' _).const_mul (-zt)).exp
  rw [hder.deriv]
  field_simp
  ring

/-- For the 2p level with j = 3/2 and Z = 2·zt, the mass-velocity and spin-orbit contributions to the 1/c² coefficient of the Pauli shift add up to −zt⁴/8. -/
theorem pauli_terms_sum_2p_three_halves (zt : ℝ) (hzt : 0 < zt) :
    (-(7 * zt ^ 4 / 3)) / 8 + 2 * zt * (zt ^ 3 / 3) / 4 = (-zt ^ 4) / 8 := by
  ring

/-- For the 2p level with j = 1/2 and Z = 2·zt, the mass-velocity and spin-orbit contributions to the 1/c² coefficient of the Pauli shift add up to −5·zt⁴/8. -/
theorem pauli_terms_sum_2p_one_half (zt : ℝ) (hzt : 0 < zt) :
    (-(7 * zt ^ 4 / 3)) / 8 - 2 * 2 * zt * (zt ^ 3 / 3) / 4 = (-5) * zt ^ 4 / 8 := by
  ring

/-- For the 2p level with j = 1/2 and Z = 2·zt, the two terms of the model's 1/c² coefficient, Pm²VS/4 = −Z·(3·zt³/2)/4 and −Pm²E₀/4 = zt⁴/8, add up to −5·zt⁴/8. -/
theorem model_terms_sum_2p_one_half (zt : ℝ) (hzt : 0 < zt) :
    (-2) * zt * (3 * zt ^ 3 / 2) / 4 + zt ^ 4 / 8 = (-5) * zt ^ 4 / 8 := by
  ring

end OrderCShiftsOfTheP
